import Mathlib

/-!
# Depolarisation ratio and energy denominators of a general Raman tensor

Linearly polarised light scatters from identical, independent, randomly oriented centres and is observed at right angles to its polarisation. The positive numbers g0, g1, g2 are the sums of squared moduli of the components of the Raman tensor's isotropic, antisymmetric and traceless symmetric parts. Orientational averaging, taken as given, yields the intensities with parallel and perpendicular analyser, up to a common factor: I∥ = (3g0 + (g0 + g1 + g2) + (g0 − g1 + g2))/15 and I∥ + 2I⊥ = (g0 + g1 + g2)/3. The depolarisation ratio is ρ = I⊥/I∥.

In the electric-dipole Kramers–Heisenberg tensor off resonance, each intermediate level contributes two terms with denominators dl − w and dl − es + w. Here w is the incident photon energy ħω, dl the intermediate level's energy above the initial level, and es the Raman shift (final minus initial level energy), zero for elastic scattering.
-/

open Real

namespace DepolarisationRatioAndEnergyDenominatorsOf

/-- Subtracting I∥ from the total I∥ + 2I⊥ = (g0 + g1 + g2)/3 and halving gives the perpendicular intensity I⊥ = (5g1 + 3g2)/30. -/
theorem perpendicular_intensity_from_invariants (g0 g1 g2 : ℝ) (hg0 : 0 < g0) (hg1 : 0 < g1) (hg2 : 0 < g2) :
    ((g0 + g1 + g2) / 3 - (3 * g0 + (g0 + g1 + g2) + (g0 - g1 + g2)) / 15) / 2 = (5 * g1 + 3 * g2) / 30 := by
  ring

/-- The depolarisation ratio ρ = (5g1 + 3g2)/(10g0 + 4g2) satisfies ρ − 3/4 = 5(2g1 − 3g0)/(4(5g0 + 2g2)). -/
theorem depolarisation_ratio_minus_three_quarters (g0 g1 g2 : ℝ) (hg0 : 0 < g0) (hg1 : 0 < g1) (hg2 : 0 < g2) :
    (5 * g1 + 3 * g2) / (10 * g0 + 4 * g2) - 3 / 4 = 5 * (2 * g1 - 3 * g0) / (4 * (5 * g0 + 2 * g2)) := by
  field_simp
  ring

/-- For elastic scattering off resonance, half the sum of the two reciprocal energy denominators, which weights an intermediate level in the symmetric part of the tensor, equals dl/(dl² − w²). -/
theorem half_sum_of_elastic_reciprocal_denominators (w dl : ℝ) (hw : 0 < w) (hdl : 0 < dl) (hne : dl - w ≠ 0) (hne1 : dl ^ 2 - w ^ 2 ≠ 0) :
    (1 / (dl - w) + 1 / (dl + w)) / 2 = dl / (dl ^ 2 - w ^ 2) := by
  field_simp
  ring

/-- For elastic scattering off resonance, half the difference of the two reciprocal energy denominators, which weights an intermediate level in the antisymmetric part of the tensor, equals w/(dl² − w²). -/
theorem half_difference_of_elastic_reciprocal_denominators (w dl : ℝ) (hw : 0 < w) (hdl : 0 < dl) (hne : dl - w ≠ 0) (hne1 : dl ^ 2 - w ^ 2 ≠ 0) :
    (1 / (dl - w) - 1 / (dl + w)) / 2 = w / (dl ^ 2 - w ^ 2) := by
  field_simp
  ring

/-- For a positive Raman shift es, the difference of the reciprocal energy denominators 1/(dl − w) and 1/(dl − es + w), divided by their sum, equals (2w − es)/(2dl − es), provided no denominator vanishes. -/
theorem difference_over_sum_of_raman_reciprocal_denominators (w dl es : ℝ) (hw : 0 < w) (hdl : 0 < dl) (hes : 0 < es)
    (hne : 1 / (dl - w) + 1 / (dl - es + w) ≠ 0) (hne1 : dl - w ≠ 0) (hne2 : dl - es + w ≠ 0)
    (hne3 : 2 * dl - es ≠ 0) :
    (1 / (dl - w) - 1 / (dl - es + w)) / (1 / (dl - w) + 1 / (dl - es + w)) = (2 * w - es) / (2 * dl - es) := by
  field_simp
  ring

end DepolarisationRatioAndEnergyDenominatorsOf
